import Mathlib

/-!
# Edge retreat of a shrinking resist line on a deformable underlayer

A linear elastic, isotropic resist line shrinks on an underlayer bonded to a rigid wafer. Nothing moves along the line, the vertical stress is zero, and the shear stress falls linearly from the base to zero at the top. The averaged stress across the line vanishes at its side faces.

The line has height Hs, width Ws, shear modulus Gr, Young's modulus Ym, Poisson's ratio p and free linear shrinkage strain ef (positive). The underlayer has thickness Ts and shear modulus Gu, and only shears.

x is the position across the line from its centre, Us the height-averaged displacement along x, g = dUs/dx. sx and sy are the height-averaged normal stresses across and along the line, taus is the shear stress at the base. rs is the underlayer's shear compliance Ts/Gu divided by the line's, Hs/(3·Gr). La is the decay length of Us.
-/

open Real

namespace EdgeRetreatOfAShrinkingResist

/-- For positive g, the stress sx = 2·Gr/(1 − p)·(g + (1 + p)·ef), together with the stress sy that keeps the strain along the line at zero, gives back the strain g across the line through Hooke's law with shrinkage. -/
theorem stress_across_line_satisfies_hooke_law (Gr ef g p Ym sx sy : ℝ) (hGr : 0 < Gr) (hef : 0 < ef) (hg : 0 < g) (hp : 0 < p)
    (hne : 1 - p ≠ 0) (eYm : Ym = 2 * Gr * (1 + p))
    (esx : sx = 2 * Gr / (1 - p) * (g + (1 + p) * ef)) (esy : sy = Ym * ef + p * sx) :
    (sx - p * sy) / Ym - ef = g := by
  subst esy esx eYm
  field_simp
  ring

/-- For the sinh-shaped displacement profile across the line, the inward displacement at the edge x = Ws/2 is (1 + p)·ef·La·tanh(Ws/(2·La)). -/
theorem edge_retreat_from_displacement_profile (Hs Ws Ts Gr Gu ef p rs La : ℝ) (hHs : 0 < Hs) (hWs : 0 < Ws) (hTs : 0 < Ts)
    (hGr : 0 < Gr) (hGu : 0 < Gu) (hef : 0 < ef) (hp : 0 < p) (hne : 3 * (1 - p) ≠ 0)
    (hne1 : Hs * √(2 / (3 * (1 - p))) * √(1 + 3 * Gr * Ts / (Gu * Hs)) ≠ 0)
    (hne2 : 2 * (Hs * √(2 / (3 * (1 - p))) * √(1 + 3 * Gr * Ts / (Gu * Hs))) ≠ 0)
    (hne3 : 2 * La ≠ 0) (ers : rs = 3 * Gr * Ts / (Gu * Hs))
    (eLa : La = Hs * √(2 / (3 * (1 - p))) * √(1 + rs)) :
    -((-(1 + p)) * ef * (Hs * √(2 / (3 * (1 - p))) * √(1 + 3 * Gr * Ts / (Gu * Hs))) * sinh (Ws / 2 / (Hs * √(2 / (3 * (1 - p))) * √(1 + 3 * Gr * Ts / (Gu * Hs)))) / cosh (Ws / (2 * (Hs * √(2 / (3 * (1 - p))) * √(1 + 3 * Gr * Ts / (Gu * Hs)))))) = (1 + p) * ef * La * tanh (Ws / (2 * La)) := by
  subst eLa ers
  rw [Real.tanh_eq_sinh_div_cosh]
  field_simp

/-- Where the height-averaged displacement Us is nonzero, the displacement of the line's base, taus·Ts/Gu, is the fraction rs/(1 + rs) of it. -/
theorem base_share_of_average_displacement (x Hs Ws Ts Gr Gu ef p rs La Us taus : ℝ) (hx : 0 < x) (hHs : 0 < Hs) (hWs : 0 < Ws)
    (hTs : 0 < Ts) (hGr : 0 < Gr) (hGu : 0 < Gu) (hef : 0 < ef) (hp : 0 < p)
    (hne : 3 * (1 - p) ≠ 0) (hne1 : La ≠ 0) (hne2 : 2 * La ≠ 0) (hne3 : Us ≠ 0)
    (ers : rs = 3 * Gr * Ts / (Gu * Hs)) (eLa : La = Hs * √(2 / (3 * (1 - p))) * √(1 + rs))
    (eUs : Us = (-(1 + p)) * ef * La * sinh (x / La) / cosh (Ws / (2 * La)))
    (etaus : taus = Us / (Hs / (3 * Gr) + Ts / Gu)) :
    taus * Ts / Gu / Us = rs / (1 + rs) := by
  subst etaus eUs eLa ers
  grind

end EdgeRetreatOfAShrinkingResist
